import Mathlib

/-!
# Hyperfine correction from a valence neutron beyond the s wave

A 1s electron is centred on a spinless point core, around which a point neutron moves in an orbit with j = l + 1/2. The nuclear magnetism comes from the neutron spin alone. To first order in the core–neutron distance r, the relative correction to the hyperfine splitting has a scalar part δ_S and a tensor part δ_T, with δ_T/δ_S = −t/8. Here t = 3⟨cos²θ⟩ − 1, θ is the neutron's polar angle, and ⟨cos²θ⟩ = 1/(2l + 3) in the state of highest projection. The variable ll is the orbital quantum number l, treated as real.

For a p orbit in a square well of radius R, r times the interior radial wave function is u ∝ sin x/x − cos x, where x = kr and k is the interior wave number. The quantity (d(ru)/dr)/u = (d(xu)/dx)/u is matched at the edge, x = kR.
-/

open Real

namespace HyperfineCorrectionFromAValenceNeutron

/-- For l > 0 and t = 3/(2l + 3) − 1, the tensor-to-scalar ratio −t/8 equals l/(4(2l + 3)). -/
theorem tensor_to_scalar_ratio_for_j_eq_l_plus_half (ll : ℝ) (hll : 0 < ll) :
    (-(3 / (2 * ll + 3) - 1)) / 8 = ll / (4 * (2 * ll + 3)) := by
  field_simp
  ring

/-- For the interior p-wave function u = sin x/x − cos x, the matching quantity (d(xu)/dx)/u equals x² sin x/(sin x − x cos x) at every x > 0 where the denominators do not vanish. -/
theorem p_wave_interior_matching_expression (x : ℝ) (hx : 0 < x) (hne : sin x / x - cos x ≠ 0) (hne1 : sin x - x * cos x ≠ 0) :
    deriv (fun x ↦ x * (sin x / x - cos x)) x / (sin x / x - cos x) = x ^ 2 * sin x / (sin x - x * cos x) := by
  have hder : HasDerivAt (fun x ↦ x * (sin x / x - cos x)) _ x :=
    (hasDerivAt_id' _).fun_mul (((hasDerivAt_id' _).sin.fun_div (hasDerivAt_id' _) (by positivity)).fun_sub (hasDerivAt_id' _).cos)
  rw [hder.deriv]
  field_simp
  ring

end HyperfineCorrectionFromAValenceNeutron
